import Mathlib

/-!
# Stress in a metal line with a cathode void

A cylindrical metal line is bonded to a wide, isotropic, linearly elastic dielectric in plane strain. The metal is under hydrostatic tension q, with tension counted as positive. The cavity holding the metal has radius a at zero traction, m is the shear modulus of the dielectric, and r is the distance from the cylinder axis. The radial displacement in the dielectric is u = −q a²/(2 m r), positive outwards.

The last theorem concerns a line with blocked ends and a void of length v at its cathode end, where the stress in the metal is zero at the void surface. The coordinate x runs along the line from the cathode end towards the anode, and g is the magnitude of the electromigration force on an atom, which points towards the anode, divided by the atomic volume. The stress in the metal is −g (x − v).
-/

open Real

namespace StressInAMetalLineWith

/-- The radial strain du/dr and the hoop strain u/r in the dielectric add up to zero. -/
theorem dilatation_in_dielectric_eq_zero (r a q m u : ℝ) (hr : 0 < r) (ha : 0 < a) (hq : 0 < q) (hm : 0 < m)
    (eu : u = (-q) * a ^ 2 / (2 * m * r)) :
    deriv (fun r ↦ (-q) * a ^ 2 / (2 * m * r)) r + u / r = 0 := by
  subst eu
  have hder : HasDerivAt (fun r ↦ (-q) * a ^ 2 / (2 * m * r)) _ r :=
    (hasDerivAt_const _ ((-q) * a ^ 2)).fun_div ((hasDerivAt_id' _).const_mul (2 * m)) (by positivity)
  rw [hder.deriv]
  field_simp
  ring

/-- At the cavity wall, the radial stress in the dielectric, 2m times the derivative of the displacement with respect to r, equals the tension q in the metal. -/
theorem radial_stress_at_wall_eq_metal_tension (a q m : ℝ) (ha : 0 < a) (hq : 0 < q) (hm : 0 < m) :
    2 * m * deriv (fun r ↦ (-q) * a ^ 2 / (2 * m * r)) a = q := by
  have hder : HasDerivAt (fun r ↦ (-q) * a ^ 2 / (2 * m * r)) _ a :=
    (hasDerivAt_const _ ((-q) * a ^ 2)).fun_div ((hasDerivAt_id' _).const_mul (2 * m)) (by positivity)
  rw [hder.deriv]
  field_simp
  ring

/-- Twice the wall displacement divided by the cavity radius, which is the first-order relative change of the cross-sectional area, equals −q/m. -/
theorem first_order_relative_area_change (a q m : ℝ) (ha : 0 < a) (hq : 0 < q) (hm : 0 < m) :
    2 * ((-q) * a ^ 2 / (2 * m * a)) / a = (-q) / m := by
  field_simp

/-- For the stress −g (x − v), the stress gradient along the line and g add up to zero. -/
theorem linear_stress_balances_electromigration_force (x g v : ℝ) (hx : 0 < x) (hg : 0 < g) (hv : 0 < v) :
    g + deriv (fun x ↦ (-g) * (x - v)) x = 0 := by
  have hder : HasDerivAt (fun x ↦ (-g) * (x - v)) _ x :=
    ((hasDerivAt_id' _).sub_const v).const_mul (-g)
  rw [hder.deriv]
  ring

end StressInAMetalLineWith
